import Mathlib

/-!
# Rotational energy loss of electrons to molecular quadrupoles

An electron scatters from a homonuclear rigid rotor with levels BJ(J+1) through the rotor's quadrupole potential, treated in the first Born approximation. The variable x = Kr is the momentum transfer K (in atomic units) times the distance r between electron and molecule. The radial part of the amplitude contains the spherical Bessel functions j₁(x) = sin x/x² − cos x/x and j₂(x) = (3/x³ − 1/x) sin x − 3 cos x/x².

J is the rotational quantum number of the initial level. For electron energies far above the transition energies, the cross sections are s₀(J+1)(J+2)/((2J+1)(2J+3)) for J → J+2 and s₀J(J−1)/((2J−1)(2J+1)) for J → J−2, with a common factor s₀. The electron loses the energy (4J+6)B in the first transition and gains (4J−2)B in the second.
-/

open Real

namespace RotationalEnergyLossOfElectronsTo

/-- For x > 0, the derivative of −j₁(x)/x with respect to x is j₂(x)/x. -/
theorem deriv_neg_j1_div_x_eq_j2_div_x (x : ℝ) (hx : 0 < x) :
    deriv (fun x ↦ (-(sin x / x ^ 2 - cos x / x)) / x) x = ((3 / x ^ 3 - 1 / x) * sin x - 3 * cos x / x ^ 2) / x := by
  have hder : HasDerivAt (fun x ↦ (-(sin x / x ^ 2 - cos x / x)) / x) _ x :=
    (((hasDerivAt_id' _).sin.fun_div ((hasDerivAt_id' _).fun_pow 2) (by positivity)).fun_sub ((hasDerivAt_id' _).cos.fun_div (hasDerivAt_id' _) (by positivity))).fun_neg.fun_div (hasDerivAt_id' _) (by positivity)
  rw [hder.deriv]
  field_simp
  ring

/-- The net loss cross section, energy times cross section for J → J+2 minus that for J → J−2, is 4 in units of Bs₀, whatever the initial level J. -/
theorem net_rotational_loss_eq_four (J : ℝ) (hne : (2 * J + 1) * (2 * J + 3) ≠ 0) (hne1 : (2 * J - 1) * (2 * J + 1) ≠ 0) :
    (4 * J + 6) * (J + 1) * (J + 2) / ((2 * J + 1) * (2 * J + 3)) - (4 * J - 2) * J * (J - 1) / ((2 * J - 1) * (2 * J + 1)) = 4 := by
  grind

end RotationalEnergyLossOfElectronsTo
